import Mathlib

/-!
# Electron cooling in a uniformly heated metal film

In a metal film, electrons and lattice each have a uniform absolute temperature, and the electrons are the hotter of the two. Per unit volume, the electronic heat capacity is γ times the electron temperature, and the power passing from electrons to lattice is G times their temperature difference, with γ and G constant.

In the first case the lattice is held at the fixed temperature s, and z is the electron temperature minus s.

In the second case the lattice has a constant heat capacity C per unit volume and warms, while no heat leaves the film. Here x is the electron temperature, p is the common final temperature, and aa = C/γ. By energy conservation, the electron temperature minus the lattice temperature is (x − p)(x + q)/(2 aa), with q = p + 2 aa.
-/

open Real

namespace ElectronCoolingInAUniformlyHeated

/-- The derivative of z + s ln z with respect to the excess temperature z is (s + z)/z, the electron temperature divided by its excess over the fixed lattice temperature. -/
theorem deriv_fixed_lattice_cooling_integral (s z : ℝ) (hs : 0 < s) (hz : 0 < z) :
    deriv (fun z ↦ z + s * log z) z = (s + z) / z := by
  have hder : HasDerivAt (fun z ↦ z + s * log z) _ z :=
    (hasDerivAt_id' _).fun_add (((hasDerivAt_id' _).log (by positivity)).const_mul s)
  rw [hder.deriv]
  field_simp
  ring

/-- The fraction x/((x − p)(x + q)) in the electron temperature x splits into partial fractions with the weights p/(p + q) for 1/(x − p) and q/(p + q) for 1/(x + q). -/
theorem warming_lattice_partial_fractions (x p q : ℝ) (hx : 0 < x) (hp : 0 < p) (hq : 0 < q) (hne : (x - p) * (x + q) ≠ 0)
    (hne1 : x - p ≠ 0) :
    x / ((x - p) * (x + q)) = (p / (x - p) + q / (x + q)) / (p + q) := by
  field_simp
  ring

/-- For the warming lattice, let the time derivative of the electron temperature, divided by G/γ, be written as a function of x. Its derivative with respect to x at the final temperature p is −(1/p + 1/aa). -/
theorem deriv_electron_temperature_rate_at_final_temperature (p aa : ℝ) (hp : 0 < p) (haa : 0 < aa) :
    deriv (fun x ↦ (-(x - p)) * (x + p + 2 * aa) / (2 * aa * x)) p = -(1 / p + 1 / aa) := by
  have hder : HasDerivAt (fun x ↦ (-(x - p)) * (x + p + 2 * aa) / (2 * aa * x)) _ p :=
    (((hasDerivAt_id' _).sub_const p).fun_neg.fun_mul (((hasDerivAt_id' _).add_const p).add_const (2 * aa))).fun_div ((hasDerivAt_id' _).const_mul (2 * aa)) (by positivity)
  rw [hder.deriv]
  field_simp
  ring

end ElectronCoolingInAUniformlyHeated
